import Mathlib

/-!
# Deflection angle and voltage ratio of an electrostatic octopole

Electrons (charge −e, mass m, speed v, Lorentz factor γ) cross an octopole of bore radius R and effective length L. Eight equal, gapless electrodes carry V, aV, −aV, −V, −V, −aV, aV, V. Space charge is neglected; deflection is first order in V. The axially integrated potential, divided by L, has harmonics (4/π)Vgₙ(r/R)ⁿcos(nθ)/n, n odd, with g₁ = −g₇ = Aa, g₃ = −g₅ = Ba and gₙ₊₈ = gₙ. Ba vanishes when the voltage ratio a equals ar0 = √2−1.

A beam entering parallel to the axis at offset x = uR in the plane y = 0 is deflected by the angle (Ps+Qs·u²−Qs·u⁴−Ps·u⁶)/(1−u⁸). Here Ps = K·L·Aa is the on-axis angle, Qs = K·L·Ba, and K = 4eV/(πRγmv²). The abbreviations are Du = 1+u²+u⁴+u⁶, pu = 1−u⁶/Du and qu = u²/Du.
-/

open Real

namespace DeflectionAngleAndVoltageRatioOf

/-- For positive Ps and Qs and u⁸ ≠ 1, the deflection angle (Ps + Qs·u² − Qs·u⁴ − Ps·u⁶)/(1 − u⁸) equals Ps·pu + Qs·qu. -/
theorem deflection_angle_as_linear_combination (Ps Qs u Du pu qu : ℝ) (hPs : 0 < Ps) (hQs : 0 < Qs) (hne : Du ≠ 0)
    (hne1 : 1 - u ^ 8 ≠ 0) (eDu : Du = 1 + u ^ 2 + u ^ 4 + u ^ 6) (epu : pu = 1 - u ^ 6 / Du)
    (equ : qu = u ^ 2 / Du) :
    (Ps + Qs * u ^ 2 - Qs * u ^ 4 - Ps * u ^ 6) / (1 - u ^ 8) = Ps * pu + Qs * qu := by
  subst equ epu eDu
  field_simp
  ring

/-- The harmonic factors Aa = (1 + ar0·a)/√2 and Ba = (1 − a/ar0)/√2 satisfy Aa/ar0 + ar0·Ba = 2 for every positive voltage ratio a. -/
theorem weighted_sum_of_harmonic_factors_eq_two (a ar0 Aa Ba : ℝ) (ha : 0 < a) (hne : ar0 ≠ 0) (ear0 : ar0 = √2 - 1)
    (eAa : Aa = (1 + ar0 * a) / √2) (eBa : Ba = (1 - a / ar0) / √2) :
    Aa / ar0 + ar0 * Ba = 2 := by
  subst eBa eAa ear0
  grind

/-- For a positive voltage ratio a, the harmonic factors Aa = (1 + ar0·a)/√2 and Ba = (1 − a/ar0)/√2 satisfy Aa − Ba = 2a. -/
theorem difference_of_harmonic_factors_eq_twice_ratio (a ar0 Aa Ba : ℝ) (ha : 0 < a) (hne : ar0 ≠ 0) (ear0 : ar0 = √2 - 1)
    (eAa : Aa = (1 + ar0 * a) / √2) (eBa : Ba = (1 - a / ar0) / √2) :
    Aa - Ba = 2 * a := by
  subst eBa eAa ear0
  grind

/-- For positive Ps and Qs, the expression (Ps − Qs)/(Ps/ar0 + ar0·Qs) for the voltage ratio has the derivative −2√2·Ps/(Ps/ar0 + ar0·Qs)² with respect to Qs at fixed Ps. -/
theorem derivative_of_inferred_ratio_wrt_qs (Ps Qs ar0 : ℝ) (hPs : 0 < Ps) (hQs : 0 < Qs) (hne : Ps / (√2 - 1) + (√2 - 1) * Qs ≠ 0)
    (hne1 : √2 - 1 ≠ 0) (hne2 : (Ps / ar0 + ar0 * Qs) ^ 2 ≠ 0) (hne3 : ar0 ≠ 0)
    (ear0 : ar0 = √2 - 1) :
    deriv (fun Qs ↦ (Ps - Qs) / (Ps / (√2 - 1) + (√2 - 1) * Qs)) Qs = (-2) * √2 * Ps / (Ps / ar0 + ar0 * Qs) ^ 2 := by
  subst ear0
  have hder : HasDerivAt (fun Qs ↦ (Ps - Qs) / (Ps / (√2 - 1) + (√2 - 1) * Qs)) _ Qs :=
    ((hasDerivAt_id' _).const_sub Ps).fun_div (((hasDerivAt_id' _).const_mul (√2 - 1)).const_add (Ps / (√2 - 1))) hne
  rw [hder.deriv]
  grind

/-- For positive Ps and Qs, the relative departure of the deflection angle Ps·pu + Qs·qu from its on-axis value Ps equals ((Qs/Ps)·u² − u⁶)/Du. -/
theorem relative_departure_from_uniform_deflection (Ps Qs u Du pu qu : ℝ) (hPs : 0 < Ps) (hQs : 0 < Qs) (hne : Du ≠ 0)
    (eDu : Du = 1 + u ^ 2 + u ^ 4 + u ^ 6) (epu : pu = 1 - u ^ 6 / Du)
    (equ : qu = u ^ 2 / Du) :
    (Ps * pu + Qs * qu) / Ps - 1 = (Qs / Ps * u ^ 2 - u ^ 6) / Du := by
  subst equ epu eDu
  field_simp
  ring

end DeflectionAngleAndVoltageRatioOf
